import Mathlib

/-!
# Algebraic steps for a singlet electron pair near a nucleus

Two nonrelativistic electrons in their singlet ground state move around a fixed nucleus of charge Zs (atomic units). Their distances from the nucleus are r₁ and r₂, their separation is r, and R is the distance of their centre of mass from the nucleus; t = r/(2R). For small r and R with t ≤ 1, the wave function, averaged over the direction of the separation and divided by its value with both electrons on the nucleus, is approximately 1 + r/2 − 2·Zs·R·(1 + t²/3). This form is taken as given; r/2 is the electron–electron cusp term.

For the distribution of the angle θ that the electrons subtend at the nucleus, the coordinates are u = r₁ + r₂, y = |r₁ − r₂|/u and v = sin(θ/2). The two distances are then u(1 + y)/2 and u(1 − y)/2, and cos θ = 1 − 2v².
-/

open Real

namespace AlgebraicStepsForASingletElectron

/-- For positive R, Zs and t, with r = 2Rt, take r/2 − 2·Zs·R·(1 + t²/3) and subtract its value −2·Zs·R at r = 0 and the cusp term r/2. The remainder divided by r equals −Zs·t/3, independently of R. -/
theorem remainder_after_cusp_term_over_separation (R Zs t : ℝ) (hR : 0 < R) (hZs : 0 < Zs) (ht : 0 < t) :
    (2 * R * t / 2 - 2 * Zs * R * (1 + (2 * R * t / (2 * R)) ^ 2 / 3) + 2 * Zs * R - 2 * R * t / 2) / (2 * R * t) = (-Zs) * t / 3 := by
  field_simp
  ring

/-- For positive u, y and v, the law-of-cosines expression r₁² + r₂² − 2r₁r₂ cos θ for the squared electron separation, with distances u(1 ± y)/2 and cos θ = 1 − 2v², equals u²(y² + (1 − y²)v²). -/
theorem law_of_cosines_in_pair_coordinates (y v u : ℝ) (hy : 0 < y) (hv : 0 < v) (hu : 0 < u) :
    (u * (1 + y) / 2) ^ 2 + (u * (1 - y) / 2) ^ 2 - 2 * (u * (1 + y) / 2) * (u * (1 - y) / 2) * (1 - 2 * v ^ 2) = u ^ 2 * (y ^ 2 + (1 - y ^ 2) * v ^ 2) := by
  ring

end AlgebraicStepsForASingletElectron
